import Mathlib

/-!
# Effective diffusivity of lithium paired with boron acceptors in silicon

Lithium donors diffuse in uniformly boron-doped silicon. Free ions follow Fick's law with constant diffusivity Dm and no internal field. Each immobile acceptor binds at most one ion, and the pairs do not move. Pairing is in local equilibrium.

f is the density of free lithium, P that of the pairs, and Na that of all acceptors, paired and unpaired. The pairing constant Kc is P divided by the product of f and the unpaired acceptor density Na − P. The total lithium density, free plus paired, is Cf where it is computed from f, and Ct where it is the given variable. The abbreviations are u = Ct − Na + 1/Kc and S = √(u² + 4Na/Kc). The effective diffusivity relates the lithium flux to the gradient of the total density; it is Dm times the derivative of the free density with respect to the total density.
-/

open Real

namespace EffectiveDiffusivityOfLithiumPairedWith

/-- The pair density P = Kc·Na·f/(1 + Kc·f) satisfies the equilibrium condition Kc·f·(Na − P) = P. -/
theorem pair_density_satisfies_pairing_equilibrium (f Kc Na P : ℝ) (hf : 0 < f) (hKc : 0 < Kc) (hNa : 0 < Na)
    (eP : P = Kc * Na * f / (1 + Kc * f)) :
    Kc * f * (Na - P) = P := by
  subst eP
  field_simp
  ring

/-- The derivative of the total lithium density with respect to the free density f, at fixed acceptor density, is 1 + Kc·Na/(1 + Kc·f)². -/
theorem deriv_total_lithium_wrt_free_lithium (f Kc Na : ℝ) (hf : 0 < f) (hKc : 0 < Kc) (hNa : 0 < Na) :
    deriv (fun f ↦ f + Kc * Na * f / (1 + Kc * f)) f = 1 + Kc * Na / (1 + Kc * f) ^ 2 := by
  have hder : HasDerivAt (fun f ↦ f + Kc * Na * f / (1 + Kc * f)) _ f :=
    (hasDerivAt_id' _).fun_add (((hasDerivAt_id' _).const_mul (Kc * Na)).fun_div (((hasDerivAt_id' _).const_mul Kc).const_add 1) (by positivity))
  rw [hder.deriv]
  ring

/-- The free fraction of the lithium, f/Cf, equals 1/(1 + Kc·Na/(1 + Kc·f)). -/
theorem free_lithium_fraction (f Kc Na P Cf : ℝ) (hf : 0 < f) (hKc : 0 < Kc) (hNa : 0 < Na)
    (eP : P = Kc * Na * f / (1 + Kc * f)) (eCf : Cf = f + P) :
    f / Cf = 1 / (1 + Kc * Na / (1 + Kc * f)) := by
  subst eCf eP
  field_simp

/-- With the free lithium density written as (Ct − Na − 1/Kc + S)/2, Dm times its derivative with respect to the total density Ct equals (Dm/2)·(1 + u/S). -/
theorem effective_diffusivity_from_total_lithium (Kc Na Dm Ct u S : ℝ) (hKc : 0 < Kc) (hNa : 0 < Na) (hDm : 0 < Dm) (hCt : 0 < Ct)
    (hne : S ≠ 0) (eu : u = Ct - Na + 1 / Kc) (eS : S = √(u ^ 2 + 4 * Na / Kc)) :
    Dm * deriv (fun Ct ↦ (Ct - Na - 1 / Kc + √((Ct - Na + 1 / Kc) ^ 2 + 4 * Na / Kc)) / 2) Ct = Dm / 2 * (1 + u / S) := by
  subst eS eu
  have hder : HasDerivAt (fun Ct ↦ (Ct - Na - 1 / Kc + √((Ct - Na + 1 / Kc) ^ 2 + 4 * Na / Kc)) / 2) _ Ct :=
    ((((hasDerivAt_id' _).sub_const Na).sub_const (1 / Kc)).fun_add ((((((hasDerivAt_id' _).sub_const Na).add_const (1 / Kc)).fun_pow 2).add_const (4 * Na / Kc)).sqrt (by positivity))).div_const 2
  rw [hder.deriv]
  ring

end EffectiveDiffusivityOfLithiumPairedWith
